import Mathlib

/-!
# Deep-depletion capacitance of a p-type metal–oxide–silicon capacitor

A planar metal–oxide–silicon capacitor on p-type silicon is in deep depletion, with no conduction electrons, no leakage, constant permittivities and uniform ionised acceptors. Thermal motion of holes is neglected. Charges, energies and capacitances are per unit area.

Here q is the elementary charge, es the absolute permittivity of silicon, n the acceptor density, Cx the oxide capacitance, Qf the fixed interface charge, −Qs the silicon's net charge, vg the gate voltage, and pm the work-function difference (gate minus silicon) divided by q. The voltage u is vg minus the flat-band voltage pm − Qf/Cx.

A hole-free layer of width w on neutral bulk gives Qs = q·n·w and u = q·n·w/Cx + q·n·w²/(2·es), so w = ℓ·(√(1 + u/V₀) − 1), where ℓ = es/Cx and V₀ = q·es·n/(2·Cx²). Alternatively, the holes are assumed to minimise field energy minus supplied work.
-/

open Real

namespace DeepDepletionCapacitanceOfAP

/-- The magnitude q·n·ℓ of the acceptor charge in a layer of width ℓ = es/Cx equals 2·Cx·V₀, where V₀ = q·es·n/(2·Cx²). -/
theorem depletion_charge_scale_eq_two_oxide_capacitance_mul_voltage_scale (q es n Cx : ℝ) (hq : 0 < q) (hes : 0 < es) (hn : 0 < n) (hCx : 0 < Cx) :
    q * n * es / Cx = 2 * Cx * (q * es * n / (2 * Cx ^ 2)) := by
  field_simp

/-- For u > 0, the derivative of the depletion charge q·n·ℓ·(√(1 + u/V₀) − 1) with respect to the voltage u, which is the differential capacitance, equals Cx/√(1 + 2·Cx²·u/(q·es·n)). -/
theorem deriv_depletion_charge_eq_inverse_sqrt_capacitance (q es n Cx u : ℝ) (hq : 0 < q) (hes : 0 < es) (hn : 0 < n) (hCx : 0 < Cx) (hu : 0 < u) :
    deriv (fun u ↦ q * n * (es / Cx) * (√(1 + 2 * Cx ^ 2 * u / (q * es * n)) - 1)) u = Cx / √(1 + 2 * Cx ^ 2 * u / (q * es * n)) := by
  have hder : HasDerivAt (fun u ↦ q * n * (es / Cx) * (√(1 + 2 * Cx ^ 2 * u / (q * es * n)) - 1)) _ u :=
    ((((((hasDerivAt_id' _).const_mul (2 * Cx ^ 2)).div_const (q * es * n)).const_add 1).sqrt (by positivity)).sub_const 1).const_mul (q * n * (es / Cx))
  rw [hder.deriv]
  field_simp

/-- For a depleted layer of width w > 0, the sum of the oxide drop q·n·w/Cx and the band bending q·n·w²/(2·es), divided by the charge q·n·w, equals 1/Cx + w/(2·es). -/
theorem voltage_over_charge_eq_series_sum_with_half_width (q es n Cx w : ℝ) (hq : 0 < q) (hes : 0 < es) (hn : 0 < n) (hCx : 0 < Cx) (hw : 0 < w) :
    (q * n * w / Cx + q * n * w ^ 2 / (2 * es)) / (q * n * w) = 1 / Cx + w / (2 * es) := by
  field_simp

/-- For positive Cx, Qs, Qf, pm and vg, the oxide field energy (Qs − Qf)²/(2·Cx) minus the supplied work (vg − pm)·(Qs − Qf) has a derivative with respect to Qs equal to Qs/Cx minus the gate voltage measured from flat band, vg − (pm − Qf/Cx). -/
theorem deriv_oxide_energy_minus_supplied_work (Cx Qs Qf pm vg : ℝ) (hCx : 0 < Cx) (hQs : 0 < Qs) (hQf : 0 < Qf) (hpm : 0 < pm)
    (hvg : 0 < vg) :
    deriv (fun Qs ↦ (Qs - Qf) ^ 2 / (2 * Cx) - (vg - pm) * (Qs - Qf)) Qs = Qs / Cx - (vg - (pm - Qf / Cx)) := by
  have hder : HasDerivAt (fun Qs ↦ (Qs - Qf) ^ 2 / (2 * Cx) - (vg - pm) * (Qs - Qf)) _ Qs :=
    ((((hasDerivAt_id' _).sub_const Qf).fun_pow 2).div_const (2 * Cx)).fun_sub (((hasDerivAt_id' _).sub_const Qf).const_mul (vg - pm))
  rw [hder.deriv]
  ring

/-- The straight line 1/Cx² + 2·u/(q·es·n) for the inverse square of the capacitance, extrapolated below flat band, is zero at u = −V₀ = −q·es·n/(2·Cx²). -/
theorem inverse_square_capacitance_line_vanishes_at_minus_voltage_scale (q es n Cx : ℝ) (hq : 0 < q) (hes : 0 < es) (hn : 0 < n) (hCx : 0 < Cx) :
    1 / Cx ^ 2 + 2 * ((-q) * es * n / (2 * Cx ^ 2)) / (q * es * n) = 0 := by
  field_simp
  ring

end DeepDepletionCapacitanceOfAP
